import Mathlib

/-!
# Permittivity of a porous dielectric: field in a spherical void and steps toward the differential effective-medium law

Empty spherical voids are added to a linear, isotropic, lossless dielectric without free charge, in electrostatics. Each generation replaces a small volume fraction δ with random, widely separated voids, much larger than earlier ones, which see a uniform medium of relative permittivity kk.

For one void, a is its radius, r the distance from its centre, th the angle from the field direction, E0 the uniform field far away and Ein = 3·kk·E0/(1 + 2·kk) the field inside. The potentials are V_in = −Ein·r·cos th and V_out = −E0·r·cos th + B·cos th/r², with B = a³·(E0 − Ein).

To first order in δ, one generation changes kk by δ·(1 − kk)·Ein/E0 and the porosity φ by (1 − φ)·δ, so dφ/(1 − φ) = (1 + 2·kk)·d(kk)/(3·kk·(1 − kk)). The theorems take a, th, E0 and kk positive.
-/

open Real

namespace PermittivityOfAPorousDielectricField

/-- With Ein = 3·kk·E0/(1 + 2·kk) and B = a³·(E0 − Ein), the inner and outer potentials are equal at the void surface r = a. -/
theorem potential_continuous_at_void_surface (a th E0 kk : ℝ) (ha : 0 < a) (hth : 0 < th) (hE0 : 0 < E0) (hkk : 0 < kk) :
    (-(3 * kk * E0 / (1 + 2 * kk))) * a * cos th = (-E0) * a * cos th + a ^ 3 * (E0 - 3 * kk * E0 / (1 + 2 * kk)) * cos th / a ^ 2 := by
  field_simp
  ring

/-- At r = a, the derivative of the inner potential with respect to r equals kk times that of the outer potential. That is, the normal displacement is continuous across the void surface. -/
theorem normal_displacement_continuous_at_void_surface (a th E0 kk : ℝ) (ha : 0 < a) (hth : 0 < th) (hE0 : 0 < E0) (hkk : 0 < kk) :
    deriv (fun r ↦ (-(3 * kk * E0 / (1 + 2 * kk))) * r * cos th) a = kk * deriv (fun r ↦ (-E0) * r * cos th + a ^ 3 * (E0 - 3 * kk * E0 / (1 + 2 * kk)) * cos th / r ^ 2) a := by
  have hder1 : HasDerivAt (fun r ↦ (-(3 * kk * E0 / (1 + 2 * kk))) * r * cos th) _ a :=
    ((hasDerivAt_id' _).const_mul (-(3 * kk * E0 / (1 + 2 * kk)))).mul_const (cos th)
  have hder2 : HasDerivAt (fun r ↦ (-E0) * r * cos th + a ^ 3 * (E0 - 3 * kk * E0 / (1 + 2 * kk)) * cos th / r ^ 2) _ a :=
    (((hasDerivAt_id' _).const_mul (-E0)).mul_const (cos th)).fun_add ((hasDerivAt_const _ (a ^ 3 * (E0 - 3 * kk * E0 / (1 + 2 * kk)) * cos th)).fun_div ((hasDerivAt_id' _).fun_pow 2) (by positivity))
  rw [hder1.deriv, hder2.deriv]
  field_simp
  ring

/-- For the void field Ein = 3·kk·E0/(1 + 2·kk), the expression (1 − kk)·Ein/E0 for the first-order permittivity change per unit δ equals 3·kk·(1 − kk)/(1 + 2·kk). -/
theorem permittivity_change_per_void_fraction (E0 kk Ein : ℝ) (hE0 : 0 < E0) (hkk : 0 < kk) (eEin : Ein = 3 * kk * E0 / (1 + 2 * kk)) :
    (1 - kk) * Ein / E0 = 3 * kk * (1 - kk) / (1 + 2 * kk) := by
  subst eEin
  field_simp

/-- For positive kk ≠ 1, the factor (1 + 2·kk)/(3·kk·(1 − kk)) in the differential relation between porosity and permittivity splits into the partial fractions 1/(3·kk) − 1/(kk − 1). -/
theorem effective_medium_integrand_partial_fractions (kk : ℝ) (hkk : 0 < kk) (hne : 3 * kk * (1 - kk) ≠ 0) (hne1 : kk - 1 ≠ 0) :
    (1 + 2 * kk) / (3 * kk * (1 - kk)) = 1 / (3 * kk) - 1 / (kk - 1) := by
  grind

end PermittivityOfAPorousDielectricField
